import Mathlib

/-!
# Gaussian product identities for three-electron integrals in a model of LiH

In a two-centre model of LiH, each nucleus carries one s Gaussian orbital, and electrons i and j are correlated by a Gaussian geminal exp(−γ rᵢⱼ²). In the three-electron ring integral, electron 3 carries the squared H orbital, of orbital exponent ζ_H, and is coupled by geminals to electrons 1 and 2. The theorems rearrange the quadratic forms Q in Gaussian products exp(−Q), for one Cartesian component.

In the first theorem, x is an electron coordinate, n1 and n2 are the positive exponents of two Gaussians, and y1 and y2 are the coordinates of their centres. In the second, x1, x2 and x3 are the coordinates of electrons 1, 2 and 3, y3 is the coordinate of the H nucleus, n3 = 2ζ_H is the positive exponent of the squared H orbital, and gs = γ is the positive geminal exponent.
-/

open Real

namespace GaussianProductIdentitiesForThreeElectron

/-- In one Cartesian component, the quadratic forms of two Gaussians add up to that of a single Gaussian with exponent n1 + n2, centred at the exponent-weighted mean of y1 and y2, plus the constant n1·n2/(n1 + n2) · (y1 − y2)². -/
theorem gaussian_product_rule_for_quadratic_forms (x y1 y2 n1 n2 : ℝ) (hn1 : 0 < n1) (hn2 : 0 < n2) :
    n1 * (x - y1) ^ 2 + n2 * (x - y2) ^ 2 = (n1 + n2) * (x - (n1 * y1 + n2 * y2) / (n1 + n2)) ^ 2 + n1 * n2 / (n1 + n2) * (y1 - y2) ^ 2 := by
  field_simp
  ring

/-- In one Cartesian component, the quadratic forms of electron 3's Gaussian and its two geminals add up to a completed square in x3 with coefficient n3 + 2·gs, plus terms free of x3. These terms tie each of electrons 1 and 2 to the centre y3 with exponent n3·gs/(n3 + 2·gs), and couple the two as a geminal with exponent gs²/(n3 + 2·gs). -/
theorem ring_completed_square_in_third_electron (x1 x2 x3 y3 n3 gs : ℝ) (hn3 : 0 < n3) (hgs : 0 < gs) :
    n3 * (x3 - y3) ^ 2 + gs * (x1 - x3) ^ 2 + gs * (x2 - x3) ^ 2 = (n3 + 2 * gs) * (x3 - (n3 * y3 + gs * x1 + gs * x2) / (n3 + 2 * gs)) ^ 2 + (n3 * gs * (x1 - y3) ^ 2 + n3 * gs * (x2 - y3) ^ 2 + gs ^ 2 * (x1 - x2) ^ 2) / (n3 + 2 * gs) := by
  field_simp
  ring

end GaussianProductIdentitiesForThreeElectron
